import Mathlib

/-!
# Discs with competing interactions at an air–water interface: reference stiffness and slopes of the tail's transform

Discs of diameter σ and number density ρ lie at an air–water interface; es is their coverage η = πρσ²/4. They interact through a hard core and the tail w(r) = −E·exp(−z₁r)/r + A·exp(−z₂r)/r, used for all r > 0, with z₁ > z₂ > 0 and E > A > 0. The random phase approximation with a local reference gives the structure factor 1/S(k) = 1/S_ref − ρβD(k), where β = 1/(k_B T), 1/S_ref = β∂P_ref/∂ρ, and the reference pressure has the scaled-particle form βP_ref = ρ/(1−η)². Minus the tail's two-dimensional Fourier transform is D(k) = 2π[E/√(k²+z₁²) − A/√(k²+z₂²)]; call z₁D/(2πE) the reduced transform.

Here ts is t = (A/E)^(2/3) and ys is y = z₂²/z₁². In the second theorem v is k²/z₁²; in the third it is δ = t − y, which vanishes at the Lifshitz point.
-/

open Real

namespace DiscsWithCompetingInteractionsAtAn

/-- For positive coverage η ≠ 1, the derivative of the reduced reference pressure η/(1−η)² with respect to η is (1+η)/(1−η)³, the expression for 1/S_ref. -/
theorem scaled_particle_pressure_deriv_coverage (es : ℝ) (hes : 0 < es) (hne : (1 - es) ^ 2 ≠ 0) (hne1 : (1 - es) ^ 3 ≠ 0) :
    deriv (fun es ↦ es / (1 - es) ^ 2) es = (1 + es) / (1 - es) ^ 3 := by
  have hder : HasDerivAt (fun es ↦ es / (1 - es) ^ 2) _ es :=
    (hasDerivAt_id' _).fun_div (((hasDerivAt_id' _).const_sub 1).fun_pow 2) hne
  rw [hder.deriv]
  grind

/-- For positive v = k²/z₁², t and y, the reduced transform 1/√(v+1) − t^(3/2)/√(v+y) has the derivative ½[t^(3/2)/(v+y)^(3/2) − 1/(v+1)^(3/2)] with respect to v. -/
theorem reduced_transform_deriv_squared_wave_number (v ts ys : ℝ) (hv : 0 < v) (hts : 0 < ts) (hys : 0 < ys) :
    deriv (fun v ↦ 1 / √(v + 1) - (√ts) ^ 3 / √(v + ys)) v = ((√ts) ^ 3 / (√(v + ys)) ^ 3 - 1 / (√(v + 1)) ^ 3) / 2 := by
  have hder : HasDerivAt (fun v ↦ 1 / √(v + 1) - (√ts) ^ 3 / √(v + ys)) _ v :=
    ((hasDerivAt_const _ 1).fun_div (((hasDerivAt_id' _).add_const 1).sqrt (by positivity)) (by positivity)).fun_sub ((hasDerivAt_const _ ((√ts) ^ 3)).fun_div (((hasDerivAt_id' _).add_const ys).sqrt (by positivity)) (by positivity))
  rw [hder.deriv]
  ring

/-- At fixed t > 0, the reduced transform at k = 0, written as 1 − t^(3/2)/√(t−δ), has the derivative −1/2 with respect to δ = t − y at δ = 0. -/
theorem reduced_transform_at_zero_wave_number_slope_at_lifshitz_point (ts : ℝ) (hts : 0 < ts) (hne : √(ts - 0) ≠ 0) :
    deriv (fun v ↦ 1 - (√ts) ^ 3 / √(ts - v)) 0 = (-1) / 2 := by
  have hder : HasDerivAt (fun v ↦ 1 - (√ts) ^ 3 / √(ts - v)) _ 0 :=
    ((hasDerivAt_const _ ((√ts) ^ 3)).fun_div (((hasDerivAt_id' _).const_sub ts).sqrt (by positivity)) (by positivity)).const_sub 1
  rw [hder.deriv]
  field_simp
  ring

end DiscsWithCompetingInteractionsAtAn
